import Mathlib

/-!
# Surface glide branch of a canted MnBi₂Te₄ model at k = 0 and k = π

Canted antiferromagnetic MnBi₂Te₄ is modelled as a stack of layers with alternating Chern numbers ±1, with noninteracting electrons and an open bulk gap. On a side face, each layer contributes one chiral edge mode. Neighbouring edges are coupled by the hopping w = it − u, so t is the imaginary part of w and u is minus its real part. Both are energies, taken positive here; u vanishes without canting.

Let k be the wave number along the stacking direction times the height of the two-layer cell. On the glide line, where the wave number along the edges is zero, the surface state with glide eigenvalue ±exp(−ik/2) has energy ±ε(k), where ε(k) = 2(t sin(k/2) − u cos(k/2)). Taking this dispersion as given, the theorems evaluate the branch +ε at the two high-symmetry momenta.
-/

open Real

namespace SurfaceGlideBranchOfACanted

/-- At k = 0, the energy ε(k) of the branch with glide eigenvalue +exp(−ik/2) equals −2u. -/
theorem plus_glide_branch_energy_at_zero (t u : ℝ) (ht : 0 < t) (hu : 0 < u) :
    2 * (t * sin (0 / 2) - u * cos (0 / 2)) = (-2) * u := by
  norm_num

/-- At k = π, the energy ε(k) of the branch with glide eigenvalue +exp(−ik/2) equals 2t. -/
theorem plus_glide_branch_energy_at_pi (t u : ℝ) (ht : 0 < t) (hu : 0 < u) :
    2 * (t * sin (π / 2) - u * cos (π / 2)) = 2 * t := by
  norm_num

end SurfaceGlideBranchOfACanted
